import Mathlib

/-!
# Joule heating and the radius of a germanium mound grown by electromigration

After gate breakdown, a constant current Is drives germanium atoms by electron wind into a hemispherical mound. With Einstein drift and Arrhenius diffusivity (activation energy Es, Boltzmann constant ks), the mound radius r at fixed charge obeys r³ ∝ exp(−Es/(ks·Ts))/Ts, where Ts is the temperature of the section where atoms drift. Other material parameters are temperature independent.

The section lies in an isothermal hemispherical core of radius a, releasing power Ps = Is²·R_b (R_b: fixed path resistance). Heat flows steadily through a half-space of constant conductivity kap, with stage temperature Ta far away; ss is the distance from the core's centre. Hence Ts = Ta + Rt·Is², where Rt = R_b/(2π·kap·a) is thermal resistance times path resistance.

The variable xs is the inverse temperature 1/Ts. The logarithms below are ln r or ln r³ up to additive constants. All variables are positive.
-/

open Real

namespace JouleHeatingAndTheRadiusOf

/-- For the temperature profile Ta + Ps/(2π·kap·ss), the heat flow given by Fourier's law through the hemisphere of area 2π·ss² equals the power Ps at every radius ss. -/
theorem temperature_profile_satisfies_fourier_law (Ta Ps kap ss : ℝ) (hTa : 0 < Ta) (hPs : 0 < Ps) (hkap : 0 < kap) (hss : 0 < ss) :
    (-2) * π * ss ^ 2 * kap * deriv (fun ss ↦ Ta + Ps / (2 * π * kap * ss)) ss = Ps := by
  have hder : HasDerivAt (fun ss ↦ Ta + Ps / (2 * π * kap * ss)) _ ss :=
    ((hasDerivAt_const _ Ps).fun_div ((hasDerivAt_id' _).const_mul (2 * π * kap)) (by positivity)).const_add Ta
  rw [hder.deriv]
  field_simp
  ring

/-- At fixed charge, the derivative of ln r with respect to the section temperature Ts is (Es − ks·Ts)/(3·ks·Ts²). -/
theorem log_radius_derivative_in_section_temperature (ks Ts Es : ℝ) (hks : 0 < ks) (hTs : 0 < Ts) (hEs : 0 < Es) :
    deriv (fun Ts ↦ log (exp ((-Es) / (ks * Ts)) / Ts) / 3) Ts = (Es - ks * Ts) / (3 * ks * Ts ^ 2) := by
  have hder : HasDerivAt (fun Ts ↦ log (exp ((-Es) / (ks * Ts)) / Ts) / 3) _ Ts :=
    ((((hasDerivAt_const _ (-Es)).fun_div ((hasDerivAt_id' _).const_mul ks) (by positivity)).exp.fun_div (hasDerivAt_id' _) (by positivity)).log (by positivity)).div_const 3
  rw [hder.deriv]
  field_simp
  ring

/-- At fixed charge and stage temperature, with the section heated by ΔT = Rt·Is² to Ts = Ta + ΔT, the logarithmic sensitivity Is·d(ln r)/dIs equals (2/3)·(ΔT/Ts)·(Es/(ks·Ts) − 1). -/
theorem log_radius_sensitivity_to_current_with_joule_heating (ks Ta Es Is Rt : ℝ) (hks : 0 < ks) (hTa : 0 < Ta) (hEs : 0 < Es) (hIs : 0 < Is)
    (hRt : 0 < Rt) :
    Is * deriv (fun Is ↦ log (exp ((-Es) / (ks * (Ta + Rt * Is ^ 2))) / (Ta + Rt * Is ^ 2)) / 3) Is = 2 / 3 * (Rt * Is ^ 2 / (Ta + Rt * Is ^ 2)) * (Es / (ks * (Ta + Rt * Is ^ 2)) - 1) := by
  have hder : HasDerivAt (fun Is ↦ log (exp ((-Es) / (ks * (Ta + Rt * Is ^ 2))) / (Ta + Rt * Is ^ 2)) / 3) _ Is :=
    ((((hasDerivAt_const _ (-Es)).fun_div (((((hasDerivAt_id' _).fun_pow 2).const_mul Rt).const_add Ta).const_mul ks) (by positivity)).exp.fun_div ((((hasDerivAt_id' _).fun_pow 2).const_mul Rt).const_add Ta) (by positivity)).log (by positivity)).div_const 3
  rw [hder.deriv]
  field_simp
  ring

/-- At fixed charge, −ks times the slope of ln r³ against the inverse section temperature xs equals Es − ks/xs, that is, Es − ks·Ts. -/
theorem arrhenius_slope_in_inverse_section_temperature (ks Es xs : ℝ) (hks : 0 < ks) (hEs : 0 < Es) (hxs : 0 < xs) :
    (-ks) * deriv (fun xs ↦ log (xs * exp ((-Es) * xs / ks))) xs = Es - ks / xs := by
  have hder : HasDerivAt (fun xs ↦ log (xs * exp ((-Es) * xs / ks))) _ xs :=
    ((hasDerivAt_id' _).fun_mul (((hasDerivAt_id' _).const_mul (-Es)).div_const ks).exp).log (by positivity)
  rw [hder.deriv]
  field_simp
  ring

end JouleHeatingAndTheRadiusOf
